import Mathlib

/-!
# Charge states of a silicon vacancy and the Fermi level

A silicon vacancy exchanges electrons with a reservoir at Fermi level x, measured from the valence band edge. Its formation energy in each charge state is linear in x, with the charge (in elementary charges) as slope; u, v and w are values at x = 0.

For a vacancy with the three states 2+, 0 and −, these energies are u, v, w and the degeneracies g1, g2, g3, in that order. With b = 1/(kT), the Boltzmann weights sum to Zs; p1 and p3 are the probabilities of 2+ and −, qm is the mean charge, and −ln(Zs)/b is the free energy.

For general positive charges, u and v belong to q and r when two states are compared; u, v and w belong to q1, q2 and q when three are. A finite-size correction adds a times the squared charge to each energy.
-/

open Real

namespace ChargeStatesOfASiliconVacancy

/-- For a vacancy with the charge states 2+, 0 and −, the derivative of the free energy with respect to the Fermi level is the mean charge. -/
theorem deriv_free_energy_eq_mean_charge (b x u v w g1 g2 g3 Zs p1 p3 qm : ℝ) (hb : 0 < b) (hx : 0 < x) (hu : 0 < u) (hv : 0 < v)
    (hw : 0 < w) (hg1 : 0 < g1) (hg2 : 0 < g2) (hg3 : 0 < g3)
    (eZs : Zs = g1 * exp ((-b) * (u + 2 * x)) + g2 * exp ((-b) * v) + g3 * exp ((-b) * (w - x)))
    (ep1 : p1 = g1 * exp ((-b) * (u + 2 * x)) / Zs)
    (ep3 : p3 = g3 * exp ((-b) * (w - x)) / Zs) (eqm : qm = 2 * p1 - p3) :
    deriv (fun x ↦ (-log (g1 * exp ((-b) * (u + 2 * x)) + g2 * exp ((-b) * v) + g3 * exp ((-b) * (w - x)))) / b) x = qm := by
  subst eqm ep3 ep1 eZs
  have hder : HasDerivAt (fun x ↦ (-log (g1 * exp ((-b) * (u + 2 * x)) + g2 * exp ((-b) * v) + g3 * exp ((-b) * (w - x)))) / b) _ x :=
    ((((((((hasDerivAt_id' _).const_mul 2).const_add u).const_mul (-b)).exp.const_mul g1).add_const (g2 * exp ((-b) * v))).fun_add ((((hasDerivAt_id' _).const_sub w).const_mul (-b)).exp.const_mul g3)).log (by positivity)).fun_neg.div_const b
  rw [hder.deriv]
  field_simp
  ring

/-- The probability p1 of the 2+ state changes with the Fermi level at the rate −b(2 − qm)p1. -/
theorem deriv_probability_of_two_plus_state (b x u v w g1 g2 g3 Zs p1 p3 qm : ℝ) (hb : 0 < b) (hx : 0 < x) (hu : 0 < u) (hv : 0 < v)
    (hw : 0 < w) (hg1 : 0 < g1) (hg2 : 0 < g2) (hg3 : 0 < g3)
    (eZs : Zs = g1 * exp ((-b) * (u + 2 * x)) + g2 * exp ((-b) * v) + g3 * exp ((-b) * (w - x)))
    (ep1 : p1 = g1 * exp ((-b) * (u + 2 * x)) / Zs)
    (ep3 : p3 = g3 * exp ((-b) * (w - x)) / Zs) (eqm : qm = 2 * p1 - p3) :
    deriv (fun x ↦ g1 * exp ((-b) * (u + 2 * x)) / (g1 * exp ((-b) * (u + 2 * x)) + g2 * exp ((-b) * v) + g3 * exp ((-b) * (w - x)))) x = (-b) * (2 - qm) * p1 := by
  subst eqm ep3 ep1 eZs
  have hder : HasDerivAt (fun x ↦ g1 * exp ((-b) * (u + 2 * x)) / (g1 * exp ((-b) * (u + 2 * x)) + g2 * exp ((-b) * v) + g3 * exp ((-b) * (w - x)))) _ x :=
    (((((hasDerivAt_id' _).const_mul 2).const_add u).const_mul (-b)).exp.const_mul g1).fun_div (((((((hasDerivAt_id' _).const_mul 2).const_add u).const_mul (-b)).exp.const_mul g1).add_const (g2 * exp ((-b) * v))).fun_add ((((hasDerivAt_id' _).const_sub w).const_mul (-b)).exp.const_mul g3)) (by positivity)
  rw [hder.deriv]
  field_simp
  ring

/-- At the Fermi level (u − v)/(r − q), the states of charge q and r have the same formation energy. -/
theorem formation_energies_eq_at_crossing (u v q r : ℝ) (hu : 0 < u) (hv : 0 < v) (hq : 0 < q) (hr : 0 < r) (hne : r - q ≠ 0) :
    u + q * (u - v) / (r - q) = v + r * (u - v) / (r - q) := by
  field_simp
  ring

/-- The difference between the crossing levels (u − w)/(q − q1) and (w − v)/(q2 − q), cleared of its denominators, equals q2 − q1 times the distance of the point (q, w) below the chord through (q1, u) and (q2, v). The identity is written without fractions. -/
theorem crossing_difference_eq_chord_distance (u v w q q1 q2 : ℝ) (hu : 0 < u) (hv : 0 < v) (hw : 0 < w) (hq : 0 < q) (hq1 : 0 < q1)
    (hq2 : 0 < q2) :
    (u - w) * (q2 - q) - (w - v) * (q - q1) = u * (q2 - q) + v * (q - q1) - w * (q2 - q1) := by
  ring

/-- A correction of a times the squared charge shifts the crossing level of the states q and r by −a(q + r). -/
theorem crossing_shift_of_quadratic_correction (q r a : ℝ) (hq : 0 < q) (hr : 0 < r) (ha : 0 < a) (hne : r - q ≠ 0) :
    a * (q ^ 2 - r ^ 2) / (r - q) = (-a) * (q + r) := by
  field_simp
  ring

/-- A correction of a times the squared charge changes the height of the point of state q above the chord from q1 to q2 by −a(q − q1)(q2 − q). -/
theorem chord_height_change_of_quadratic_correction (q q1 q2 a : ℝ) (hq : 0 < q) (hq1 : 0 < q1) (hq2 : 0 < q2) (ha : 0 < a)
    (hne : q2 - q1 ≠ 0) :
    a * q ^ 2 - a * ((q2 - q) * q1 ^ 2 + (q - q1) * q2 ^ 2) / (q2 - q1) = (-a) * (q - q1) * (q2 - q) := by
  field_simp
  ring

end ChargeStatesOfASiliconVacancy
